import Mathlib

/-!
# Rayleigh–Plesset steps for a cavitation bubble: wall stress, growth and coasting

A spherical bubble expands in an unbounded, incompressible Newtonian liquid of density rh and viscosity ms. With wall radius Rs and outward wall speed vs, the liquid velocity at distance r from the centre is Rs²·vs/r².

Neglecting bubble pressure, surface tension and viscosity, the radius R obeys rh·(R·R̈ + (3/2)Ṙ²) = −p∞, where p∞ is the far pressure and dots are time derivatives. Writing x for R and w(x) for Ṙ² gives R̈ = w′(x)/2, with w′ = dw/dx. The sound is modelled by two steps: a constant tension d (p∞ = −d), then coasting against the static pressure pz (p∞ = pz). In these two stages Rs is instead the radius at which the wall is at rest: the initial radius for growth, the maximum radius for coasting. All quantities named in the hypotheses are positive.
-/

open Real

namespace RayleighPlessetStepsForACavitation

/-- For the radial flow u(r) = Rs²·vs/r², the viscous normal stress 2·ms·∂u/∂r at the wall r = Rs equals −4·ms·vs/Rs. -/
theorem viscous_normal_stress_at_wall (Rs vs ms : ℝ) (hRs : 0 < Rs) (hvs : 0 < vs) (hms : 0 < ms) :
    2 * ms * deriv (fun r ↦ Rs ^ 2 * vs / r ^ 2) Rs = (-4) * ms * vs / Rs := by
  have hder : HasDerivAt (fun r ↦ Rs ^ 2 * vs / r ^ 2) _ Rs :=
    (hasDerivAt_const _ (Rs ^ 2 * vs)).fun_div ((hasDerivAt_id' _).fun_pow 2) (by positivity)
  rw [hder.deriv]
  field_simp
  ring

/-- The squared wall speed w(x) = (2d/(3·rh))·(1 − Rs³/x³) satisfies rh·(x·w′/2 + (3/2)w) = d, the equation of motion under the constant tension d written with the radius x as variable. -/
theorem growth_speed_squared_solves_constant_tension_equation (x rh d Rs : ℝ) (hx : 0 < x) (hrh : 0 < rh) (hd : 0 < d) (hRs : 0 < Rs) :
    rh * (x * deriv (fun x ↦ 2 * d / (3 * rh) * (1 - Rs ^ 3 / x ^ 3)) x / 2 + 3 / 2 * (2 * d / (3 * rh)) * (1 - Rs ^ 3 / x ^ 3)) = d := by
  have hder : HasDerivAt (fun x ↦ 2 * d / (3 * rh) * (1 - Rs ^ 3 / x ^ 3)) _ x :=
    (((hasDerivAt_const _ (Rs ^ 3)).fun_div ((hasDerivAt_id' _).fun_pow 3) (by positivity)).const_sub 1).const_mul (2 * d / (3 * rh))
  rw [hder.deriv]
  field_simp
  ring

/-- The expression w(x) = (2·pz/(3·rh))·(Rs³/x³ − 1) for the squared wall speed satisfies rh·(x·w′/2 + (3/2)w) = −pz, the equation of motion against the static pressure pz written with the radius x as variable. -/
theorem coasting_speed_squared_solves_static_pressure_equation (x rh pz Rs : ℝ) (hx : 0 < x) (hrh : 0 < rh) (hpz : 0 < pz) (hRs : 0 < Rs) :
    rh * (x * deriv (fun x ↦ 2 * pz / (3 * rh) * (Rs ^ 3 / x ^ 3 - 1)) x / 2 + 3 / 2 * (2 * pz / (3 * rh)) * (Rs ^ 3 / x ^ 3 - 1)) = -pz := by
  have hder : HasDerivAt (fun x ↦ 2 * pz / (3 * rh) * (Rs ^ 3 / x ^ 3 - 1)) _ x :=
    (((hasDerivAt_const _ (Rs ^ 3)).fun_div ((hasDerivAt_id' _).fun_pow 3) (by positivity)).sub_const 1).const_mul (2 * pz / (3 * rh))
  rw [hder.deriv]
  field_simp
  ring

end RayleighPlessetStepsForACavitation
